import Mathlib

/-!
# Minority-carrier diffusion fluxes in the base and emitter of an npn transistor

Consider a uniformly doped neutral region, base or emitter, of a one-dimensional npn transistor in steady forward-active operation at low injection. Minority carriers (electrons in the base, holes in the emitter) diffuse and recombine there. W is the thickness of the neutral region, D the minority diffusion coefficient and L the minority diffusion length. The coordinate x is the distance into the region from the edge of the emitter–base depletion layer, and n0 is the injected minority density at x = 0. W, L, D and n0 are positive. The density vanishes at x = W, the collector edge of the base or the emitter contact. The theorems take as given the profile n(x) = n0·sinh((W − x)/L)/sinh(W/L), which solves d²n/dx² = n/L² with these boundary values. The diffusion flux is −D·dn/dx; multiplied by the elementary charge, it gives the magnitude of the current density.
-/

open Real

namespace MinorityCarrierDiffusionFluxesInThe

/-- For the sinh profile, the minority diffusion flux at x = W equals D·n0/(L·sinh(W/L)). In the base, this is the electron flux at the collector edge. -/
theorem diffusion_flux_at_far_edge (W L D n0 : ℝ) (hW : 0 < W) (hL : 0 < L) (hD : 0 < D) (hn0 : 0 < n0) :
    (-D) * deriv (fun x ↦ n0 * sinh ((W - x) / L) / sinh (W / L)) W = D * n0 / (L * sinh (W / L)) := by
  have hder : HasDerivAt (fun x ↦ n0 * sinh ((W - x) / L) / sinh (W / L)) _ W :=
    ((((hasDerivAt_id' _).const_sub W).div_const L).sinh.const_mul n0).div_const (sinh (W / L))
  rw [hder.deriv]
  simp
  ring

/-- For the sinh profile, the minority diffusion flux at x = 0 equals D·n0/(L·tanh(W/L)). In the emitter, this is the hole flux injected from the base. -/
theorem diffusion_flux_at_injecting_edge (W L D n0 : ℝ) (hW : 0 < W) (hL : 0 < L) (hD : 0 < D) (hn0 : 0 < n0) :
    (-D) * deriv (fun x ↦ n0 * sinh ((W - x) / L) / sinh (W / L)) 0 = D * n0 / (L * tanh (W / L)) := by
  have hder : HasDerivAt (fun x ↦ n0 * sinh ((W - x) / L) / sinh (W / L)) _ 0 :=
    ((((hasDerivAt_id' _).const_sub W).div_const L).sinh.const_mul n0).div_const (sinh (W / L))
  rw [hder.deriv]
  simp only [Real.sinh_eq, Real.cosh_eq, Real.tanh_eq_sinh_div_cosh]
  field_simp
  ring

end MinorityCarrierDiffusionFluxesInThe
